import Mathlib

/-!
# Two derivatives behind the DLVO screened repulsion of charged spheres

Two equal, uniformly charged spheres of radius a lie in an electrolyte at centre distance d > 2a. Outside them the potential φ, in units of k_BT/e, obeys the linearized Poisson–Boltzmann equation ∇²φ = k²φ, where k is the inverse Debye screening length. The potential is modelled as A[f(s₁) + f(s₂)], with f(s) = exp(−ks)/s, amplitude A, and s₁, s₂ the distances from the centres. Averaged over a spherical surface of radius s < d about one centre, it is A[f(s) + k·w·sinh(ks)/(ks)], where w = exp(−kd)/(kd) measures the neighbour's contribution. Gauss's law at s = a fixes A. With A held at its isolated-sphere value, the midplane stress gives a repulsive force proportional to (1 + kd)exp(−kd)/d², and the electrostatic Derjaguin–Landau–Verwey–Overbeek (DLVO) pair potential is proportional to exp(−kd)/d. The theorems assume only that k, s, w and d are positive.
-/

open Real

namespace TwoDerivativesBehindTheDlvoScreened

/-- For the surface-averaged potential per unit amplitude, exp(−ks)/s + k·w·sinh(ks)/(ks), the product of −s² and its derivative with respect to s equals (1 + ks)exp(−ks) − w(ks·cosh(ks) − sinh(ks)). -/
theorem radial_flux_of_averaged_two_mode_potential (s k w : ℝ) (hs : 0 < s) (hk : 0 < k) (hw : 0 < w) :
    (-s ^ 2) * deriv (fun s ↦ exp ((-k) * s) / s + k * w * sinh (k * s) / (k * s)) s = (1 + k * s) * exp ((-k) * s) - w * (k * s * cosh (k * s) - sinh (k * s)) := by
  have hder : HasDerivAt (fun s ↦ exp ((-k) * s) / s + k * w * sinh (k * s) / (k * s)) _ s :=
    (((hasDerivAt_id' _).const_mul (-k)).exp.fun_div (hasDerivAt_id' _) (by positivity)).fun_add ((((hasDerivAt_id' _).const_mul k).sinh.const_mul (k * w)).fun_div ((hasDerivAt_id' _).const_mul k) (by positivity))
  rw [hder.deriv]
  field_simp
  ring

/-- Minus the derivative of exp(−kd)/d, the distance dependence of the DLVO pair potential, with respect to the centre distance d equals (1 + kd)exp(−kd)/d², the distance dependence of the repulsive force. -/
theorem neg_deriv_of_screened_coulomb_potential (k d : ℝ) (hk : 0 < k) (hd : 0 < d) :
    -deriv (fun d ↦ exp ((-k) * d) / d) d = (1 + k * d) * exp ((-k) * d) / d ^ 2 := by
  have hder : HasDerivAt (fun d ↦ exp ((-k) * d) / d) _ d :=
    ((hasDerivAt_id' _).const_mul (-k)).exp.fun_div (hasDerivAt_id' _) (by positivity)
  rw [hder.deriv]
  ring

end TwoDerivativesBehindTheDlvoScreened
